import Mathlib

/-!
# The Ornstein-Zernike line of an ordering alloy and its limiting forms

An alloy AB orders in the CsCl pattern below a temperature Tc. Treating small order-parameter fluctuations to second order in a Landau-Ginzburg free energy, equipartition gives the structure factor S = th/(mm + L²k²), to which the diffuse scattering intensity is proportional. This form is taken as the premise.

Here th = T/Tc, k is the magnitude of the wave vector measured from the superlattice point, and L is the length that sets the cost of order-parameter gradients. Both mm and w denote the dimensionless curvature of the local free energy at its minimum: (T − Tc)/Tc above Tc and 2(Tc − T)/Tc below. The susceptibility is χ = 1/mm, the correlation length is ξ = L/√mm, and x = kξ is the scaled wave vector. All variables are positive.
-/

open Real

namespace TheOrnsteinZernikeLineOfAn

/-- The structure factor th/(mm + L²k²) equals th·χ/(1 + k²ξ²), with susceptibility χ = 1/mm and correlation length ξ = L/√mm. -/
theorem structure_factor_has_ornstein_zernike_form (L th k mm : ℝ) (hL : 0 < L) (hth : 0 < th) (hk : 0 < k) (hmm : 0 < mm) :
    th / (mm + L ^ 2 * k ^ 2) = th * (1 / mm) / (1 + k ^ 2 * (L / √mm) ^ 2) := by
  field_simp
  rw [Real.sq_sqrt (by positivity)]
  ring

/-- The two-term form 1 − x² for small wave vectors falls short of the Ornstein-Zernike line shape 1/(1 + x²) by exactly the fraction x⁴. -/
theorem relative_shortfall_of_small_wave_vector_form (x : ℝ) (hx : 0 < x) :
    1 - (1 - x ^ 2) * (1 + x ^ 2) = x ^ 4 := by
  ring

/-- The two-term form (1 − 1/x²)/x² for large wave vectors falls short of the Ornstein-Zernike line shape 1/(1 + x²) by exactly the fraction 1/x⁴. -/
theorem relative_shortfall_of_large_wave_vector_form (x : ℝ) (hx : 0 < x) :
    1 - (1 - 1 / x ^ 2) * (1 + x ^ 2) / x ^ 2 = 1 / x ^ 4 := by
  field_simp
  ring

/-- At curvature w, the product k²S/th = k²/(w + L²k²) minus its value 1/L² at zero curvature equals −w/(L²(w + L²k²)). -/
theorem deviation_of_k_squared_structure_factor_from_critical_value (w L k : ℝ) (hw : 0 < w) (hL : 0 < L) (hk : 0 < k) :
    k ^ 2 / (w + L ^ 2 * k ^ 2) - 1 / L ^ 2 = (-w) / (L ^ 2 * (w + L ^ 2 * k ^ 2)) := by
  field_simp
  ring

end TheOrnsteinZernikeLineOfAn
